import Mathlib

/-!
# Hydrogen passivation of Mg acceptors in InGaN: equilibrium constant and measured ratio

Mg-doped InGaN is in equilibrium with ideal H₂ gas at partial pressure P through ½ H₂ + h⁺ ⇌ H⁺ and keeps its hydrogen on cooling. All Mg atoms (concentration N_A) are ionised acceptors, balanced only by nondegenerate holes (concentration p) and dilute, isolated H⁺: p + [H⁺] = N_A.

The symbol k is the equilibrium constant in [H⁺]/p = k·s, where s = √(P/P°) and P° is the standard pressure. These premises give the passivation fraction f = [H⁺]/N_A = k·s/(1 + k·s), which equals ½ at the pressure P½ = P°/k².

The measured ratio of a hydrogen reading to a magnesium reading is r = cc·f, with cc their relative sensitivity. For two layers a and b sharing k and cc, sa and sb are the values of s. Derivatives are with respect to k; k·d/dk equals d/d(ln k). All variables are positive.
-/

open Real

namespace HydrogenPassivationOfMgAcceptorsIn

/-- At fixed hydrogen pressure, the passivation fraction f = k·s/(1 + k·s) satisfies ∂ ln f/∂ ln k = 1 − f. -/
theorem log_passivation_fraction_sensitivity_to_log_equilibrium_constant (k s : ℝ) (hk : 0 < k) (hs : 0 < s) :
    k * deriv (fun k ↦ log (k * s / (1 + k * s))) k = 1 - k * s / (1 + k * s) := by
  have hder : HasDerivAt (fun k ↦ log (k * s / (1 + k * s))) _ k :=
    (((hasDerivAt_id' _).mul_const s).fun_div (((hasDerivAt_id' _).mul_const s).const_add 1) (by positivity)).log (by positivity)
  rw [hder.deriv]
  field_simp

/-- The reading ratio r = cc·k·s/(1 + k·s) satisfies r/s + k·r = cc·k. -/
theorem reading_ratio_linear_relation (k s cc : ℝ) (hk : 0 < k) (hs : 0 < s) (hcc : 0 < cc) :
    cc * k * s / (1 + k * s) / s + k * (cc * k * s / (1 + k * s)) = cc * k := by
  field_simp

/-- For two layers with model reading ratios r_a and r_b, r_a/sa − r_b/sb = k·(r_b − r_a). Each quotient r/s is written as cc·k/(1 + k·s). -/
theorem two_layer_relation_for_equilibrium_constant (k sa sb cc : ℝ) (hk : 0 < k) (hsa : 0 < sa) (hsb : 0 < sb) (hcc : 0 < cc) :
    cc * k / (1 + k * sa) - cc * k / (1 + k * sb) = k * (cc * k * sb / (1 + k * sb) - cc * k * sa / (1 + k * sa)) := by
  field_simp
  ring

/-- The logarithm of the reduced half-passivation pressure P½/P° = 1/k² has derivative −2 with respect to ln k. -/
theorem log_half_passivation_pressure_sensitivity_to_log_equilibrium_constant (k : ℝ) (hk : 0 < k) :
    k * deriv (fun k ↦ log (1 / k ^ 2)) k = -2 := by
  have hder : HasDerivAt (fun k ↦ log (1 / k ^ 2)) _ k :=
    ((hasDerivAt_const _ 1).fun_div ((hasDerivAt_id' _).fun_pow 2) (by positivity)).log (by positivity)
  rw [hder.deriv]
  field_simp
  ring

/-- At fixed hydrogen pressure, the passivation fraction f = k·s/(1 + k·s) satisfies ∂f/∂ ln k = f·(1 − f). -/
theorem passivation_fraction_sensitivity_to_log_equilibrium_constant (k s : ℝ) (hk : 0 < k) (hs : 0 < s) :
    k * deriv (fun k ↦ k * s / (1 + k * s)) k = k * s / (1 + k * s) * (1 - k * s / (1 + k * s)) := by
  have hder : HasDerivAt (fun k ↦ k * s / (1 + k * s)) _ k :=
    ((hasDerivAt_id' _).mul_const s).fun_div (((hasDerivAt_id' _).mul_const s).const_add 1) (by positivity)
  rw [hder.deriv]
  field_simp

end HydrogenPassivationOfMgAcceptorsIn
